import Mathlib

/-!
# Zero admittance phase of a resonator with feedthrough capacitance

A linear resonator mode is modelled as a series branch of resistance Rm, inductance Lm and capacitance Cm, with natural frequency f0, shunted by a lossless feedthrough capacitance Cf. It is driven in steady state at frequency f = u·f0.

Qs = 2π·f0·Lm/Rm is the quality factor; bs and br both denote the feedthrough parameter b = 2π·f0·Cf·Rm; xi = Qs·(u − 1/u) is the detuning, the branch reactance divided by Rm; and y = u² − 1.

The admittance Y obeys Rm·Y = j·b·u + 1/(1 + j·xi), with j² = −1. Hence Rm·Im Y = u·(b − g(y)), where g(y) = Qs·y/(1 + y + Qs²·y²). The phase φ of Y vanishes where g(y) = b, which is possible only up to the threshold b = Qs/(2·Qs + 1). In the high-Q limit, tan φ = b·(1 + xi²) − xi.
-/

open Real

namespace ZeroAdmittancePhaseOfAResonator

/-- The inductive susceptance of the motional branch in units of 1/Rm, xi/(1 + xi²), equals 1/2 minus (xi − 1)²/(2·(1 + xi²)). -/
theorem inductive_susceptance_eq_half_sub_square (xi : ℝ) (hne : 1 + xi ^ 2 ≠ 0) (hne1 : 2 * (1 + xi ^ 2) ≠ 0) :
    xi / (1 + xi ^ 2) = 1 / 2 - (xi - 1) ^ 2 / (2 * (1 + xi ^ 2)) := by
  field_simp
  ring

/-- Above the natural frequency (y > 0), the threshold Qs/(2·Qs + 1) minus g(y) equals Qs·(Qs·y − 1)² divided by (2·Qs + 1)·(1 + y + Qs²·y²). -/
theorem threshold_sub_g_eq_square (Qs y : ℝ) (hQs : 0 < Qs) (hy : 0 < y) :
    Qs / (2 * Qs + 1) - Qs * y / (1 + y + Qs ^ 2 * y ^ 2) = Qs * (Qs * y - 1) ^ 2 / ((2 * Qs + 1) * (1 + y + Qs ^ 2 * y ^ 2)) := by
  field_simp
  ring

/-- For y > 0, multiplying bs − g(y) by the denominator of g gives the quadratic bs·Qs²·y² − (Qs − bs)·y + bs. -/
theorem clearing_denominator_gives_zero_phase_quadratic (Qs bs y : ℝ) (hQs : 0 < Qs) (hbs : 0 < bs) (hy : 0 < y) :
    (bs - Qs * y / (1 + y + Qs ^ 2 * y ^ 2)) * (1 + y + Qs ^ 2 * y ^ 2) = bs * Qs ^ 2 * y ^ 2 - (Qs - bs) * y + bs := by
  field_simp
  ring

/-- The threshold Qs/(2·Qs + 1) lies below 1/2 by the fraction 1/(2·Qs + 1) of that value. -/
theorem relative_gap_of_threshold_below_half (Qs : ℝ) (hQs : 0 < Qs) :
    (1 / 2 - Qs / (2 * Qs + 1)) / (1 / 2) = 1 / (2 * Qs + 1) := by
  field_simp
  ring

/-- For quality factor 1 and feedthrough parameter 2/5, five times the zero-phase quadratic equals 2y² − 3y + 2. -/
theorem zero_phase_quadratic_at_q_one_b_two_fifths (y : ℝ) (hy : 0 < y) :
    5 * (2 / 5 * 1 ^ 2 * y ^ 2 - (1 - 2 / 5) * y + 2 / 5) = 2 * y ^ 2 - 3 * y + 2 := by
  ring

/-- For positive br other than 1/2, the threshold expression Qs/(2·Qs + 1) evaluated at Qs = br/(1 − 2·br) equals br. -/
theorem quality_factor_at_which_threshold_equals_feedthrough (br : ℝ) (hbr : 0 < br) (hne : 2 * (br / (1 - 2 * br)) + 1 ≠ 0) (hne1 : 1 - 2 * br ≠ 0) :
    br / (1 - 2 * br) / (2 * (br / (1 - 2 * br)) + 1) = br := by
  grind

/-- At the detuning xi = 1/(2·bs), the vertex of the high-Q parabola tan φ = bs·(1 + xi²) − xi, its value is bs − 1/(4·bs). -/
theorem high_q_tan_phase_at_vertex (bs : ℝ) (hbs : 0 < bs) :
    bs * (1 + (1 / (2 * bs)) ^ 2) - 1 / (2 * bs) = bs - 1 / (4 * bs) := by
  field_simp
  ring

/-- The derivative of the high-Q phase arctan(br·(1 + xi²) − xi) with respect to xi equals −√(1 − 4·br²) at xi = (1 − √(1 − 4·br²))/(2·br). For 0 < br ≤ 1/2, this detuning is the lower zero of the phase. -/
theorem high_q_phase_slope_at_lower_zero (br : ℝ) (hbr : 0 < br) :
    deriv (fun xi ↦ arctan (br * (1 + xi ^ 2) - xi)) ((1 - √(1 - 4 * br ^ 2)) / (2 * br)) = -√(1 - 4 * br ^ 2) := by
  have hder : HasDerivAt (fun xi ↦ arctan (br * (1 + xi ^ 2) - xi)) _ ((1 - √(1 - 4 * br ^ 2)) / (2 * br)) :=
    (((((hasDerivAt_id' _).fun_pow 2).const_add 1).const_mul br).fun_sub (hasDerivAt_id' _)).arctan
  rw [hder.deriv]
  grind

end ZeroAdmittancePhaseOfAResonator
